import Mathlib

/-!
# Error propagation in light-induced dangling-bond creation in amorphous silicon

Light creates dangling bonds in undoped hydrogenated amorphous silicon. Assuming steady-state carriers and defect creation by a small tail-to-tail share of the recombination, their density N obeys dN/dt = CG²/N², with constant pair generation rate G and coefficient C. Hence N³ = N₀³ + Kt, with initial density N₀, illumination time t and K = 3CG². The crossover time is τ = N₀³/K, and w = t/(t + τ).

In the theorems on ln N, a = ln N₀ and b = ln K, so exp(3a − b) = τ.

In the theorems on the inferred C = N₀³/(3τG²), Ns, ts and Gs are N₀, τ and G without systematic errors. There exp a is a calibration factor multiplying all density readings, which scales N₀ and leaves τ unchanged, and exp b is the factor by which G is overestimated.
-/

open Real

namespace ErrorPropagationInLightInducedDangling

/-- At fixed K and fixed time t > 0, the derivative of ln N = ⅓ ln(N₀³ + Kt) with respect to ln N₀ is 1 − w, where w = t/(t + τ). -/
theorem log_density_sensitivity_to_log_initial_density (a b t : ℝ) (ht : 0 < t) :
    deriv (fun a ↦ log (exp (3 * a) + exp b * t) / 3) a = 1 - t / (t + exp (3 * a - b)) := by
  have hder : HasDerivAt (fun a ↦ log (exp (3 * a) + exp b * t) / 3) _ a :=
    ((((hasDerivAt_id' _).const_mul 3).exp.add_const (exp b * t)).log (by positivity)).div_const 3
  rw [hder.deriv]
  simp only [Real.exp_add, Real.exp_sub, Real.exp_neg]
  field_simp
  ring

/-- At fixed N₀ and fixed time t > 0, the derivative of ln N = ⅓ ln(N₀³ + Kt) with respect to ln K is w/3, where w = t/(t + τ). -/
theorem log_density_sensitivity_to_log_growth_constant (a b t : ℝ) (ht : 0 < t) :
    deriv (fun b ↦ log (exp (3 * a) + exp b * t) / 3) b = t / (t + exp (3 * a - b)) / 3 := by
  have hder : HasDerivAt (fun b ↦ log (exp (3 * a) + exp b * t) / 3) _ b :=
    ((((hasDerivAt_id' _).exp.mul_const t).const_add (exp (3 * a))).log (by positivity)).div_const 3
  rw [hder.deriv]
  simp only [Real.exp_add, Real.exp_sub, Real.exp_neg]
  field_simp
  ring

/-- At fixed crossover time and generation rate, the derivative of the inferred ln C with respect to the logarithm of the density calibration factor is 3. -/
theorem log_creation_coefficient_sensitivity_to_density_calibration (a b Gs Ns ts : ℝ) (hGs : 0 < Gs) (hNs : 0 < Ns) (hts : 0 < ts) :
    deriv (fun a ↦ log ((exp a * Ns) ^ 3 / ts / (3 * (exp b * Gs) ^ 2))) a = 3 := by
  have hder : HasDerivAt (fun a ↦ log ((exp a * Ns) ^ 3 / ts / (3 * (exp b * Gs) ^ 2))) _ a :=
    (((((hasDerivAt_id' _).exp.mul_const Ns).fun_pow 3).div_const ts).div_const (3 * (exp b * Gs) ^ 2)).log (by positivity)
  rw [hder.deriv]
  field_simp
  ring

/-- At fixed initial density, calibration and crossover time, the derivative of the inferred ln C with respect to the logarithm of the factor by which the generation rate is overestimated is −2. -/
theorem log_creation_coefficient_sensitivity_to_generation_rate_error (a b Gs Ns ts : ℝ) (hGs : 0 < Gs) (hNs : 0 < Ns) (hts : 0 < ts) :
    deriv (fun b ↦ log ((exp a * Ns) ^ 3 / ts / (3 * (exp b * Gs) ^ 2))) b = -2 := by
  have hder : HasDerivAt (fun b ↦ log ((exp a * Ns) ^ 3 / ts / (3 * (exp b * Gs) ^ 2))) _ b :=
    ((hasDerivAt_const _ ((exp a * Ns) ^ 3 / ts)).fun_div ((((hasDerivAt_id' _).exp.mul_const Gs).fun_pow 2).const_mul 3) (by positivity)).log (by positivity)
  rw [hder.deriv]
  field_simp
  ring

end ErrorPropagationInLightInducedDangling
